import Mathlib

/-!
# Accelerator enrichment and rise of a trench floor between fixed walls

Metal is deposited in a trench of width w and depth z with vertical walls. Floor and walls start with accelerator coverage q, a fraction of a saturated layer. The premises are: the walls stand still; accelerator stays on the surface, with none supplied or lost, so the floor collects that of the wall strips it buries; the floor stays flat and evenly covered; and it rises at speed v0 + v1·θ, where θ is its coverage, v0 the speed without accelerator and v1 the added speed per unit coverage. Heights are measured from the original floor, and t is the time since deposition began. The symbol y is a floor height, k = 2·v1·q/w is a rate, and Y = ((v0 + v1·q)/k)·(exp(k·t) − 1) is the height given by the exponential formula at time t. Accelerator amounts are counted per unit trench length, in saturated layers.
-/

open Real

namespace AcceleratorEnrichmentAndRiseOfA

/-- The initial amount of accelerator, w·q + 2·z·q, minus the amount 2·(z − y)·q on the exposed walls, divided by the floor width w, equals q·(1 + 2·y/w). This floor coverage at height y does not depend on the depth z. -/
theorem floor_coverage_from_accelerator_balance (w q y z : ℝ) (hw : 0 < w) (hq : 0 < q) (hy : 0 < y) (hz : 0 < z) :
    (w * q + 2 * z * q - 2 * (z - y) * q) / w = q * (1 + 2 * y / w) := by
  field_simp
  ring

/-- For positive w, q, v0, v1 and t, the time derivative of the exponential height Y equals v0 + v1·q·(1 + 2·Y/w), the floor speed at coverage q·(1 + 2·Y/w). -/
theorem exponential_height_satisfies_growth_law (w q v0 v1 t k Y : ℝ) (hw : 0 < w) (hq : 0 < q) (hv0 : 0 < v0) (hv1 : 0 < v1)
    (ht : 0 < t) (ek : k = 2 * v1 * q / w) (eY : Y = (v0 + v1 * q) / k * (exp (k * t) - 1)) :
    deriv (fun t ↦ (v0 + v1 * q) / (2 * v1 * q / w) * (exp (2 * v1 * q / w * t) - 1)) t = v0 + v1 * q * (1 + 2 * Y / w) := by
  subst eY ek
  have hder : HasDerivAt (fun t ↦ (v0 + v1 * q) / (2 * v1 * q / w) * (exp (2 * v1 * q / w * t) - 1)) _ t :=
    (((hasDerivAt_id' _).const_mul (2 * v1 * q / w)).exp.sub_const 1).const_mul ((v0 + v1 * q) / (2 * v1 * q / w))
  rw [hder.deriv]
  field_simp
  ring

/-- The exponential formula for the floor height gives zero at t = 0. -/
theorem exponential_height_starts_at_zero (w q v0 v1 : ℝ) (hw : 0 < w) (hq : 0 < q) (hv0 : 0 < v0) (hv1 : 0 < v1) :
    (v0 + v1 * q) / (2 * v1 * q / w) * (exp (2 * v1 * q / w * 0) - 1) = 0 := by
  norm_num

end AcceleratorEnrichmentAndRiseOfA
